import Mathlib

/-!
# Slopes at the faces and ends of a vibrating beam

A thin uniform beam of thickness t, clamped at both ends and possibly under tension, vibrates in bending. Heat flows only across the thickness, along y, and the faces y = ±t/2 are insulated. The temperature deviation θ obeys θ″ = q²(θ − c·y), where primes mean d/dy and c·y is the deviation without heat conduction. Its solution is θ = c·[y − sinh(q·y)/(q·cosh(q·t/2))]. In a vibration q is complex; here it is a positive real number.

Along the beam, s is the position measured from the middle, divided by half the length, so the clamped ends are at s = ±1. The even deflection shape is cos(p·s) − cos p·cosh(v·s)/cosh v, up to a constant factor. The positive numbers p and v are the wavenumber of its cosine part and the inverse decay length of its cosh part, each multiplied by half the length.
-/

open Real

namespace SlopesAtTheFacesAndEnds

/-- The function sinh(q·y)/(q·cosh(q·t/2)), which is subtracted from y in the temperature profile, has slope 1 with respect to y at the face y = t/2. Here q is real and positive. -/
theorem slope_of_subtracted_sinh_profile_at_face (t q : ℝ) (ht : 0 < t) (hq : 0 < q) :
    deriv (fun y ↦ sinh (q * y) / (q * cosh (q * t / 2))) (t / 2) = 1 := by
  have hder : HasDerivAt (fun y ↦ sinh (q * y) / (q * cosh (q * t / 2))) _ (t / 2) :=
    ((hasDerivAt_id' _).const_mul q).sinh.div_const (q * cosh (q * t / 2))
  rw [hder.deriv]
  field_simp

/-- At the end s = 1, the slope of the even deflection shape with respect to s is −(p·sin p + v·tanh v·cos p). -/
theorem slope_of_even_deflection_shape_at_end (p v : ℝ) (hp : 0 < p) (hv : 0 < v) :
    deriv (fun s ↦ cos (p * s) - cos p * cosh (v * s) / cosh v) 1 = -(p * sin p + v * tanh v * cos p) := by
  have hder : HasDerivAt (fun s ↦ cos (p * s) - cos p * cosh (v * s) / cosh v) _ 1 :=
    ((hasDerivAt_id' _).const_mul p).cos.fun_sub ((((hasDerivAt_id' _).const_mul v).cosh.const_mul (cos p)).div_const (cosh v))
  rw [hder.deriv]
  simp only [Real.sinh_eq, Real.cosh_eq, Real.tanh_eq_sinh_div_cosh]
  field_simp
  ring

end SlopesAtTheFacesAndEnds
